import Mathlib

/-!
# Hole-induced oxide breakdown: free-flight probability and site damage with recovery

An oxide in a uniform field is modelled as failing through damage by holes, which are created by injected electrons that reach a threshold energy without scattering.

Collisions occur with constant probability 1/ls per unit length, where ls is the mean free path. The probability that an electron is still in free flight after travelling a distance ys is P = exp(−ys/ls).

Passing holes convert intact sites into damaged ones at the rate ks = σJₚ/q, constant at constant field, with σ the cross-section, Jₚ the hole current density and q the elementary charge. Damaged sites recover with time constant τ, and rs = 1/(ks·τ) is the ratio of recovery rate to damage rate. The damaged fraction f at time ts is assumed to obey df/d(ts) = ks·(1 − f) − f/τ. All variables in the theorems are positive.
-/

open Real

namespace HoleInducedOxideBreakdownFreeFlight

/-- The free-flight probability P = exp(−ys/ls) satisfies dP/d(ys) = −P/ls, where ys is the distance travelled and ls the mean free path. -/
theorem free_flight_probability_satisfies_decay_equation (ys ls : ℝ) (hys : 0 < ys) (hls : 0 < ls) :
    deriv (fun ys ↦ exp ((-ys) / ls)) ys = (-exp ((-ys) / ls)) / ls := by
  have hder : HasDerivAt (fun ys ↦ exp ((-ys) / ls)) _ ys :=
    ((hasDerivAt_id' _).fun_neg.div_const ls).exp
  rw [hder.deriv]
  ring

/-- The damaged fraction f = (1 − exp(−(1 + rs)·ks·ts))/(1 + rs) satisfies the rate equation df/d(ts) = ks·(1 − f) − rs·ks·f, in which rs·ks is the recovery rate 1/τ. -/
theorem damaged_fraction_satisfies_rate_equation_with_recovery (ks ts rs : ℝ) (hks : 0 < ks) (hts : 0 < ts) (hrs : 0 < rs) :
    deriv (fun ts ↦ (1 - exp ((-(1 + rs)) * ks * ts)) / (1 + rs)) ts = ks * (1 - (1 - exp ((-(1 + rs)) * ks * ts)) / (1 + rs)) - rs * ks * (1 - exp ((-(1 + rs)) * ks * ts)) / (1 + rs) := by
  have hder : HasDerivAt (fun ts ↦ (1 - exp ((-(1 + rs)) * ks * ts)) / (1 + rs)) _ ts :=
    (((hasDerivAt_id' _).const_mul ((-(1 + rs)) * ks)).exp.const_sub 1).div_const (1 + rs)
  rw [hder.deriv]
  field_simp
  ring

end HoleInducedOxideBreakdownFreeFlight
